import Mathlib

/-!
# Fast discharge of a device on a field plate

A neutral conducting device is coupled to a field plate by capacitance a and to ground by b; the plate is coupled to ground by f. An ideal source holds the plate at potential v through resistance R0. At contact, a pin of constant resistance r connects the device to ground. All capacitances are positive and constant.

Ks = b + a·f/(a + f) is the capacitance between device and ground with the plate floating, and Dl = (a + f)·Ks. The device potential just before contact is us = v·a/(a + b). After contact it decays in two exponential modes, whose exponents s are the roots of Dl·s² + ((a + b)/R0 + (a + f)/r)·s + 1/(r·R0). The total charge through the pin is a·v; the fast part, in the limit of large R0, is us·Ks.
-/

open Real

namespace FastDischargeOfADeviceOn

/-- The discriminant of the quadratic for the decay exponents equals the square of (a + b)/R0 − (a + f)/r plus 4·a²/(r·R0). -/
theorem decay_discriminant_eq_sq_add (a b f r R0 Ks Dl : ℝ) (ha : 0 < a) (hb : 0 < b) (hf : 0 < f) (hr : 0 < r) (hR0 : 0 < R0)
    (eKs : Ks = b + a * f / (a + f)) (eDl : Dl = (a + f) * Ks) :
    ((a + b) / R0 + (a + f) / r) ^ 2 - 4 * Dl / (r * R0) = ((a + b) / R0 - (a + f) / r) ^ 2 + 4 * a ^ 2 / (r * R0) := by
  subst eDl eKs
  field_simp
  ring

/-- The derivative of the device-to-ground capacitance with floating plate, with respect to the plate-to-ground capacitance f, is a²/(a + f)². -/
theorem deriv_floating_plate_capacitance (a b f : ℝ) (ha : 0 < a) (hb : 0 < b) (hf : 0 < f) :
    deriv (fun f ↦ b + a * f / (a + f)) f = a ^ 2 / (a + f) ^ 2 := by
  have hder : HasDerivAt (fun f ↦ b + a * f / (a + f)) _ f :=
    (((hasDerivAt_id' _).const_mul a).fun_div ((hasDerivAt_id' _).const_add a) (by positivity)).const_add b
  rw [hder.deriv]
  ring

/-- The total charge a·v minus the fast charge us·Ks equals us·a²/(a + f). -/
theorem total_sub_fast_charge_eq (a b f v Ks us : ℝ) (ha : 0 < a) (hb : 0 < b) (hf : 0 < f) (hv : 0 < v)
    (eKs : Ks = b + a * f / (a + f)) (eus : us = v * a / (a + b)) :
    a * v - us * Ks = us * a ^ 2 / (a + f) := by
  subst eus eKs
  field_simp
  ring

end FastDischargeOfADeviceOn
